import Mathlib

/-!
# Decay rate of a surface ripple on a viscous glass film of any thickness

A small ripple of wavenumber k decays on an incompressible Newtonian glass film (thickness h, viscosity η, surface tension γ) sticking to a rigid substrate, without inertia, gravity or surface shear. K = kh, sh = sinh K, ch = cosh K.

Force balance gives the decay rate fK·γk/(2η) and the vertical velocity amplitude W = al·(sinh z − z cosh z) + be·z sinh z, where z is k times the height above the substrate and al, be are constants.

Minimising dissipation over a sine series gives the rate γk⁴h³/(η·Jmin), where Jmin = 4K² + K⁴/3 − CK + (BK−1)²/AK is the least dimensionless dissipation. AK, BK, CK are the sums 2Σqq²/d, 2Σqq·g/d, 2Σg²/d over n ≥ 1, with qq = nπ, d = (qq²+K²)², g = (−1)ⁿK²(qq²−K²)/qq. Their closed forms enter as hypotheses.
-/

open Real

namespace DecayRateOfASurfaceRipple

/-- For positive al and be, the vertical velocity amplitude W is zero at the substrate z = 0, written as W + 1 = 1. -/
theorem vertical_velocity_vanishes_at_substrate (al be : ℝ) (hal : 0 < al) (hbe : 0 < be) :
    al * (sinh 0 - 0 * cosh 0) + be * 0 * sinh 0 + 1 = 1 := by
  norm_num

/-- For positive al and be, dW/dz is zero at the substrate z = 0, written as dW/dz + 1 = 1. This is the no-slip condition. -/
theorem velocity_profile_satisfies_no_slip (al be : ℝ) (hal : 0 < al) (hbe : 0 < be) :
    deriv (fun z ↦ al * (sinh z - z * cosh z) + be * z * sinh z) 0 + 1 = 1 := by
  have hder : HasDerivAt (fun z ↦ al * (sinh z - z * cosh z) + be * z * sinh z) _ 0 :=
    (((hasDerivAt_id' _).sinh.fun_sub ((hasDerivAt_id' _).fun_mul (hasDerivAt_id' _).cosh)).const_mul al).fun_add (((hasDerivAt_id' _).const_mul be).fun_mul (hasDerivAt_id' _).sinh)
  rw [hder.deriv]
  norm_num

/-- For positive z, al and be, the derivative of W with respect to the scaled height z is −al·z sinh z + be·(sinh z + z cosh z). -/
theorem derivative_of_velocity_profile (z al be : ℝ) (hz : 0 < z) (hal : 0 < al) (hbe : 0 < be) :
    deriv (fun z ↦ al * (sinh z - z * cosh z) + be * z * sinh z) z = (-al) * z * sinh z + be * (sinh z + z * cosh z) := by
  have hder : HasDerivAt (fun z ↦ al * (sinh z - z * cosh z) + be * z * sinh z) _ z :=
    (((hasDerivAt_id' _).sinh.fun_sub ((hasDerivAt_id' _).fun_mul (hasDerivAt_id' _).cosh)).const_mul al).fun_add (((hasDerivAt_id' _).const_mul be).fun_mul (hasDerivAt_id' _).sinh)
  rw [hder.deriv]
  ring

/-- For K > 0 and nonzero denominators, inserting the closed forms of AK, BK and CK turns the expression 4K² + K⁴/3 − CK + (BK − 1)²/AK for the least dissipation into 2K³(sh·ch + K)/sh² + 2K⁵ch²/(sh²(sh·ch − K)). -/
theorem least_dissipation_in_hyperbolic_functions (K ch sh AK BK CK : ℝ) (hK : 0 < K) (hne : AK ≠ 0) (hne1 : sh ^ 2 * (sh * ch - K) ≠ 0)
    (ech : ch = cosh K) (esh : sh = sinh K) (eAK : AK = (sh * ch - K) / (2 * K * sh ^ 2))
    (eBK : BK = 1 - K ^ 2 * ch / sh ^ 2)
    (eCK : CK = K ^ 4 / 3 + 4 * K ^ 2 - 2 * K ^ 3 * (sh * ch + K) / sh ^ 2) :
    4 * K ^ 2 + K ^ 4 / 3 - CK + (BK - 1) ^ 2 / AK = 2 * K ^ 3 * (sh * ch + K) / sh ^ 2 + 2 * K ^ 5 * ch ^ 2 / (sh ^ 2 * (sh * ch - K)) := by
  subst eCK eBK eAK esh ech
  field_simp
  ring

/-- For K > 0 and nonzero denominators, Jmin = 2K³(ch² + K²)/(sh·ch − K) and fK = (sh·ch − K)/(ch² + K²) satisfy K³/Jmin = fK/2. The two sides are the decay rates from least dissipation and from force balance, in units of γk/η. -/
theorem dissipation_and_force_balance_rates_agree (K ch sh Jmin fK : ℝ) (hK : 0 < K) (hne : sh * ch - K ≠ 0) (hne1 : Jmin ≠ 0)
    (ech : ch = cosh K) (esh : sh = sinh K)
    (eJmin : Jmin = 2 * K ^ 3 * (ch ^ 2 + K ^ 2) / (sh * ch - K))
    (efK : fK = (sinh K * cosh K - K) / ((cosh K) ^ 2 + K ^ 2)) :
    K ^ 3 / Jmin = fK / 2 := by
  subst efK eJmin esh ech
  field_simp

/-- For K > 0 and a nonzero denominator, the closed form of CK gives K³/(4K² + K⁴/3 − CK) = sh²/(2(sh·ch + K)). This is the decay rate, in units of γk/η, with the no-slip term (BK − 1)²/AK dropped from Jmin, as for a freely sliding film. -/
theorem free_slip_decay_rate_closed_form (K ch sh CK : ℝ) (hK : 0 < K) (hne : 4 * K ^ 2 + K ^ 4 / 3 - CK ≠ 0) (ech : ch = cosh K)
    (esh : sh = sinh K)
    (eCK : CK = K ^ 4 / 3 + 4 * K ^ 2 - 2 * K ^ 3 * (sh * ch + K) / sh ^ 2) :
    K ^ 3 / (4 * K ^ 2 + K ^ 4 / 3 - CK) = sh ^ 2 / (2 * (sh * ch + K)) := by
  subst eCK esh ech
  grind

end DecayRateOfASurfaceRipple
